The overlap of two Slater determinants is the determinant of the orbital overlap matrix

Q: In a Berry-phase calculation on a mesh of k-points I build the matrix S_ij = ⟨a_i, b_j⟩ between the cell-periodic parts of the occupied orbitals at neighbouring points, take det S, and multiply the determinants around a closed string. The step treats det S as the overlap of the two Slater determinants built from these functions. For two electrons, why is it?

A: Number the orbitals 0 and 1 and define

a∧(x, y) = a₀(x) a₁(y) − a₀(y) a₁(x).

The two-electron state is a∧/√2, so the overlap of two such states is ½ Σ conj(a∧) b∧. Write ā for the conjugate and expand:

conj(a∧) b∧ = ā₀(x)b₀(x) ā₁(y)b₁(y) − ā₀(x)b₁(x) ā₁(y)b₀(y) − ā₀(y)b₁(y) ā₁(x)b₀(x) + ā₀(y)b₀(y) ā₁(x)b₁(x).

Each term is a function of x times a function of y, so its double sum is a product of two single sums. The first and fourth terms each give S₀₀S₁₁, and the second and third each give −S₀₁S₁₀. Therefore

½ Σ_{x,y} conj(a∧) b∧ = ½ (2 S₀₀S₁₁ − 2 S₀₁S₁₀) = det S.

Q: My orbitals are functions in space. What are they in Lean?

A: An orbital is a function `n → ℂ` on a finite index set `n`, a vector of expansion coefficients. The index may label plane waves, grid points, or a spatial function together with a spin. `N` counts the orbitals.

```lean
import Mathlib

open Matrix

namespace SlaterOverlap

noncomputable section

variable {n : Type*} {N : ℕ}
```

The inner product conjugates its first argument, as the bra does.

```lean
/-- One-electron inner product `⟨u, v⟩ = ∑ₓ conj(u x) v x` on a finite basis. -/
def braket [Fintype n] (u v : n → ℂ) : ℂ := ∑ x, star (u x) * v x
```

No metric stands between `u` and `v`, so the basis is taken as orthonormal. Coefficients in a non-orthogonal atomic-orbital basis, and integrals over continuous space, are not covered. The overlap matrix has bra orbitals along rows and ket orbitals along columns.

```lean
/-- Overlap matrix `S_ij = ⟨a_i, b_j⟩` of two sets of `N` orbitals. -/
def overlap [Fintype n] (a b : Fin N → n → ℂ) : Matrix (Fin N) (Fin N) ℂ :=
  Matrix.of fun i j => braket (a i) (b j)
```

The amplitude a∧ is `wedge`, without the factor 1/√2.

```lean
/-- Antisymmetrised product `a₀(x) a₁(y) - a₀(y) a₁(x)` of two orbitals. -/
def wedge (a : Fin 2 → n → ℂ) (x y : n) : ℂ := a 0 x * a 1 y - a 0 y * a 1 x
```

A gauge change mixes the orbitals by a matrix acting from the right, a′_j = Σ_i a_i U_ij.

```lean
/-- Orbitals mixed by a matrix `U`: `a'_j(x) = ∑ᵢ a_i(x) U_ij`. -/
def mix (U : Matrix (Fin N) (Fin N) ℂ) (a : Fin N → n → ℂ) (j : Fin N) (x : n) : ℂ :=
  ∑ i, a i x * U i j
```

For N electrons a configuration is a list of coordinates `x : Fin N → n`, and the amplitude is det(a_i(x_j)) without the factor 1/√N!.

```lean
/-- Unnormalised Slater determinant `det (a_i(x_j))` at the `N`-electron configuration `x`. -/
def slater (a : Fin N → n → ℂ) (x : Fin N → n) : ℂ :=
  (Matrix.of fun i j => a i (x j)).det
```

The last definition is one concrete gauge: under `mix` it gives a′₀ = a₁ and a′₁ = i a₀.

```lean
/-- A gauge matrix that swaps two orbitals and multiplies one of them by `i`. -/
def phaseSwap : Matrix (Fin 2) (Fin 2) ℂ := !![0, Complex.I; 1, 0]
```

Q: Nothing so far says these are fermions.

A: The exchange sign is a theorem about the amplitude: a∧(y, x) = −a∧(x, y), by expanding the definition.

```lean
/-- The two-electron amplitude changes sign when the electrons are exchanged. -/
theorem wedge_swap (a : Fin 2 → n → ℂ) (x y : n) : wedge a y x = -wedge a x y := by
  simp only [wedge]
  ring
```

Q: And the main statement? I expected normalised or orthogonal orbitals as assumptions.

A: There are none. `two_electron_overlap` holds for any two pairs of vectors, and its left side is the sum written above, over all ordered pairs (x, y). The proof follows the hand calculation. `expand` is the four-term expansion. `hxy` factorises a double sum into two brakets through `Finset.sum_mul_sum`. `hyx` does the same for the terms with x and y interchanged, after `Finset.sum_comm` swaps the order of summation. `det_fin_two` writes out the determinant, and `ring` collects the pairs against the factor ½.

```lean
/-- Half the sum over both coordinates of `conj(a∧) b∧` is the determinant of the
2 by 2 overlap matrix `⟨a_i, b_j⟩`. -/
theorem two_electron_overlap [Fintype n] (a b : Fin 2 → n → ℂ) :
    (1 / 2 : ℂ) * ∑ x, ∑ y, star (wedge a x y) * wedge b x y = (overlap a b).det := by
  -- each double sum factorises into two one-electron overlaps
  have hxy : ∀ i j k l : Fin 2,
      ∑ x, ∑ y, (star (a i x) * b j x) * (star (a k y) * b l y)
        = braket (a i) (b j) * braket (a k) (b l) := by
    intro i j k l
    unfold braket
    rw [Finset.sum_mul_sum]
  have hyx : ∀ i j k l : Fin 2,
      ∑ x, ∑ y, (star (a i y) * b j y) * (star (a k x) * b l x)
        = braket (a i) (b j) * braket (a k) (b l) := by
    intro i j k l
    rw [Finset.sum_comm]
    exact hxy i j k l
  -- two direct and two exchange terms
  have expand : ∀ x y, star (wedge a x y) * wedge b x y
      = (star (a 0 x) * b 0 x) * (star (a 1 y) * b 1 y)
        - (star (a 0 x) * b 1 x) * (star (a 1 y) * b 0 y)
        - (star (a 0 y) * b 1 y) * (star (a 1 x) * b 0 x)
        + (star (a 0 y) * b 0 y) * (star (a 1 x) * b 1 x) := by
    intro x y
    simp only [wedge, star_sub, star_mul']
    ring
  simp only [expand, Finset.sum_add_distrib, Finset.sum_sub_distrib]
  rw [hxy 0 0 1 1, hxy 0 1 1 0, hyx 0 1 1 0, hyx 0 0 1 1, det_fin_two]
  simp only [overlap, of_apply]
  ring
```

Q: Without orthonormality a∧/√2 need not be a normalised state.

A: Correct, and setting b = a gives its squared norm:

½ Σ_{x,y} |a∧(x, y)|² = det ⟨a_i, a_j⟩.

`wedge_normSq` states this with the real sum cast into ℂ, using |z|² = conj(z) z.

```lean
/-- Half the sum of `|a∧(x, y)|²` equals the Gram determinant of the two orbitals. -/
theorem wedge_normSq [Fintype n] (a : Fin 2 → n → ℂ) :
    ((1 / 2 * ∑ x, ∑ y, Complex.normSq (wedge a x y) : ℝ) : ℂ) = (overlap a a).det := by
  rw [← two_electron_overlap a a]
  push_cast
  simp only [Complex.normSq_eq_conj_mul_self, starRingEnd_apply]
```

A sum of nonnegative terms vanishes only when every term does. `gram_det_eq_zero_iff` applies this first to the sum over x (`h1`) and then to the sum over y (`h2`): the Gram determinant is zero exactly when the amplitude is zero at every pair of coordinates. The converse direction inserts a∧ = 0 into the main theorem.

```lean
/-- The Gram determinant of two orbitals vanishes exactly when their antisymmetrised
product vanishes at all pairs of coordinates. -/
theorem gram_det_eq_zero_iff [Fintype n] (a : Fin 2 → n → ℂ) :
    (overlap a a).det = 0 ↔ ∀ x y, wedge a x y = 0 := by
  constructor
  · intro h x y
    rw [← wedge_normSq a, Complex.ofReal_eq_zero] at h
    have hs : ∑ x, ∑ y, Complex.normSq (wedge a x y) = 0 := by linarith
    -- a vanishing sum of nonnegative terms has vanishing terms
    have hin : ∀ x ∈ (Finset.univ : Finset n), 0 ≤ ∑ y, Complex.normSq (wedge a x y) :=
      fun x _ => Finset.sum_nonneg fun y _ => Complex.normSq_nonneg _
    have h1 := (Finset.sum_eq_zero_iff_of_nonneg hin).mp hs x (Finset.mem_univ x)
    have hy : ∀ y ∈ (Finset.univ : Finset n), 0 ≤ Complex.normSq (wedge a x y) :=
      fun y _ => Complex.normSq_nonneg _
    have h2 := (Finset.sum_eq_zero_iff_of_nonneg hy).mp h1 y (Finset.mem_univ y)
    exact Complex.normSq_eq_zero.mp h2
  · intro h
    rw [← two_electron_overlap a a]
    simp [h]
```

Q: A diagonalisation routine returns occupied orbitals with arbitrary phases, and arbitrary mixing at degeneracies. Does det S survive that?

A: A single det S does not. Insert a′₀ = a₀U₀₀ + a₁U₁₀ and a′₁ = a₀U₀₁ + a₁U₁₁ into the wedge. The a₀a₀ terms cancel, the a₁a₁ terms cancel, and the mixed terms leave

a′∧ = (U₀₀U₁₁ − U₀₁U₁₀) a∧ = det U · a∧.

This is `wedge_mix`, for any 2 by 2 matrix; the corresponding rule for `slater` is not among the theorems.

```lean
/-- Mixing the two orbitals by `U` multiplies the antisymmetrised product by `det U`. -/
theorem wedge_mix (U : Matrix (Fin 2) (Fin 2) ℂ) (a : Fin 2 → n → ℂ) (x y : n) :
    wedge (mix U a) x y = U.det * wedge a x y := by
  simp only [wedge, mix, Fin.sum_univ_two, det_fin_two]
  ring
```

For the overlap, put the orbitals in the columns of matrices A and B. Then S = AᴴB (`h1`), mixing sends A to AU and B to BV (`h2`), and

S′ = (AU)ᴴ(BV) = Uᴴ S V,

for any N and arbitrary square U and V.

```lean
/-- Mixing the bra orbitals by `U` and the ket orbitals by `V` sends the overlap matrix
`S` to `Uᴴ S V`. -/
theorem overlap_mix [Fintype n] (U V : Matrix (Fin N) (Fin N) ℂ) (a b : Fin N → n → ℂ) :
    overlap (mix U a) (mix V b) = Uᴴ * overlap a b * V := by
  -- with the orbitals as columns of coefficient matrices, S = Aᴴ B
  have h1 : ∀ c d : Fin N → n → ℂ,
      overlap c d = ((Matrix.of c)ᵀ)ᴴ * (Matrix.of d)ᵀ := by
    intro c d
    ext i j
    simp only [overlap, braket, of_apply, mul_apply, conjTranspose_apply, transpose_apply]
  have h2 : ∀ (W : Matrix (Fin N) (Fin N) ℂ) (c : Fin N → n → ℂ),
      (Matrix.of (mix W c))ᵀ = (Matrix.of c)ᵀ * W := by
    intro W c
    ext x j
    simp only [mix, of_apply, mul_apply, transpose_apply]
  rw [h1 (mix U a) (mix V b), h1 a b, h2 U a, h2 V b, conjTranspose_mul]
  simp only [Matrix.mul_assoc]
```

Taking determinants, a link from k to next(k) is multiplied by conj(det U_k) det U_next(k). Over all links the factor is

Π_k conj(det U_k) · Π_k det U_next(k).

When next is a permutation of the k-points, the second product equals Π_k det U_k (`hn`). Unitarity gives conj(det U_k) det U_k = 1 (`hdet`), so the whole factor is 1 (`h1`).

```lean
/-- For finitely many k-points linked by a permutation `next`, the product of the
determinants of the overlaps between `k` and `next k` is unchanged by a unitary mixing
of the orbitals at every k-point. -/
theorem loop_gauge_invariant [Fintype n] {K : Type*} [Fintype K] (next : Equiv.Perm K)
    (a : K → Fin N → n → ℂ) (U : K → Matrix (Fin N) (Fin N) ℂ)
    (hU : ∀ k, (U k)ᴴ * U k = 1) :
    ∏ k, (overlap (mix (U k) (a k)) (mix (U (next k)) (a (next k)))).det
      = ∏ k, (overlap (a k) (a (next k))).det := by
  have hdet : ∀ k, star (U k).det * (U k).det = 1 := by
    intro k
    have h := congrArg Matrix.det (hU k)
    rwa [det_mul, det_one, det_conjTranspose] at h
  -- each gauge determinant appears once in a ket and once, conjugated, in a bra
  have hn : ∏ k, (U (next k)).det = ∏ k, (U k).det :=
    Equiv.prod_comp next (fun k => (U k).det)
  have h1 : (∏ k, star (U k).det) * ∏ k, (U k).det = 1 := by
    rw [← Finset.prod_mul_distrib]
    exact Finset.prod_eq_one fun k _ => hdet k
  simp only [overlap_mix, det_mul, det_conjTranspose, Finset.prod_mul_distrib]
  rw [hn, mul_right_comm, h1, one_mul]
```

Q: Is that the Berry phase?

A: It is the gauge invariance of the complex product whose phase defines the discrete Berry phase, for a finite basis common to all k and the same number `N` of orbitals at each point. No logarithm is taken and no limit of a fine mesh appears. `K` is any finite set with no geometry: a single cycle is one closed string, and a general permutation is several strings multiplied together. The closing link uses the starting orbitals themselves, so the factor exp(−iG·r) that closes a string of cell-periodic Bloch functions across the zone is not modelled.

Unitary mixing and a closed string both matter. Take one normalised orbital, one k-point linked to itself, and U = 2: the product changes from 1 to 4. On an open string the gauge factors at the two ends have no partners and remain. These two remarks are hand arguments with no theorem behind them.

Q: Unitarity might be forcing det U = 1, which would make the invariance empty.

A: It does not: `phaseSwap` is unitary with determinant −i. Applied to the two orbitals at one k-point of a string with at least two points, it multiplies the determinant of the link that ends there by −i and that of the link that starts there by i, by `overlap_mix`, so the product is unchanged.

```lean
/-- The matrix `phaseSwap` is unitary and has determinant `-i`. -/
theorem loop_gauge_invariant_witness :
    phaseSwapᴴ * phaseSwap = 1 ∧ phaseSwap.det = -Complex.I := by
  constructor
  · ext i j
    fin_cases i <;> fin_cases j <;> simp [phaseSwap, Matrix.mul_apply, Fin.sum_univ_two]
  · simp [phaseSwap, det_fin_two]
```

Q: Most real systems have more than two occupied orbitals.

A: First, `slater` for two electrons is the wedge at the coordinates `x 0` and `x 1`.

```lean
/-- For two electrons the Slater determinant is the antisymmetrised product. -/
theorem slater_two (a : Fin 2 → n → ℂ) (x : Fin 2 → n) :
    slater a x = wedge a (x 0) (x 1) := by
  simp only [slater, wedge, det_fin_two, of_apply]
```

For general N, expand both determinants over permutations σ and τ:

conj(det a) = Σ_σ sgn σ Π_i ā_σ(i)(x_i),   det b = Σ_τ sgn τ Π_i b_τ(i)(x_i).

For fixed σ and τ the sum over configurations separates into one sum per electron:

Σ_x Π_i ā_σ(i)(x_i) b_τ(i)(x_i) = Π_i S_σ(i),τ(i).

The sum over σ with its sign is the determinant of S with columns permuted by τ:

Σ_σ sgn σ Π_i S_σ(i),τ(i) = sgn τ · det S.

Multiplying by the remaining sgn τ gives det S, since (sgn τ)² = 1. There are N! permutations τ, so

(1/N!) Σ_x conj(det a) det b = det S.

In the proof, `hstar` and `hb` are the two expansions and `hx` is their product. `hprod` is the separation, `hcol` the column permutation through `det_permute'`, and `hsign` the squared sign. `hτ` shows that each τ contributes det S, and `key` counts the permutations.

Q: So what may I take from it?

A: `slater_overlap` covers one determinant against one determinant with equal electron number, in a finite orthonormal basis, with arbitrary orbitals. It concerns the overlap only; matrix elements of one- and two-electron operators and correlated states built from many determinants are not treated.

```lean
/-- For `N` electrons, `1 / N!` times the sum over configurations of
`conj(det a_i(x_j)) det b_i(x_j)` is the determinant of the overlap matrix `⟨a_i, b_j⟩`. -/
theorem slater_overlap [Fintype n] (a b : Fin N → n → ℂ) :
    (1 / (N.factorial : ℂ)) * ∑ x : Fin N → n, star (slater a x) * slater b x
      = (overlap a b).det := by
  -- the configuration sum of a product state factorises
  have hprod : ∀ σ τ : Equiv.Perm (Fin N),
      ∑ x : Fin N → n, (∏ i, star (a (σ i) (x i))) * ∏ i, b (τ i) (x i)
        = ∏ i, overlap a b (σ i) (τ i) := by
    intro σ τ
    simp only [overlap, of_apply, braket]
    rw [Finset.prod_univ_sum, Fintype.piFinset_univ]
    exact Finset.sum_congr rfl fun x _ => Finset.prod_mul_distrib.symm
  -- Leibniz expansion of both determinants
  have hstar : ∀ x : Fin N → n, star (slater a x)
      = ∑ σ : Equiv.Perm (Fin N),
          ((Equiv.Perm.sign σ : ℤ) : ℂ) * ∏ i, star (a (σ i) (x i)) := by
    intro x
    simp only [slater, det_apply', star_sum, star_mul', star_prod, star_intCast, of_apply]
  have hb : ∀ x : Fin N → n, slater b x
      = ∑ τ : Equiv.Perm (Fin N), ((Equiv.Perm.sign τ : ℤ) : ℂ) * ∏ i, b (τ i) (x i) := by
    intro x
    simp only [slater, det_apply', of_apply]
  have hx : ∀ x : Fin N → n, star (slater a x) * slater b x
      = ∑ τ : Equiv.Perm (Fin N), ∑ σ : Equiv.Perm (Fin N),
          ((Equiv.Perm.sign τ : ℤ) : ℂ) * (((Equiv.Perm.sign σ : ℤ) : ℂ)
            * ((∏ i, star (a (σ i) (x i))) * ∏ i, b (τ i) (x i))) := by
    intro x
    rw [hstar, hb, Finset.sum_mul_sum, Finset.sum_comm]
    refine Finset.sum_congr rfl fun τ _ => Finset.sum_congr rfl fun σ _ => ?_
    ring
  -- the σ sum is the determinant of S with permuted columns
  have hcol : ∀ τ : Equiv.Perm (Fin N),
      ∑ σ : Equiv.Perm (Fin N),
          ((Equiv.Perm.sign σ : ℤ) : ℂ) * ∏ i, overlap a b (σ i) (τ i)
        = ((Equiv.Perm.sign τ : ℤ) : ℂ) * (overlap a b).det := by
    intro τ
    have h := det_permute' τ (overlap a b)
    rw [det_apply'] at h
    exact h
  have hsign : ∀ τ : Equiv.Perm (Fin N),
      ((Equiv.Perm.sign τ : ℤ) : ℂ) * ((Equiv.Perm.sign τ : ℤ) : ℂ) = 1 := by
    intro τ
    rcases Int.units_eq_one_or (Equiv.Perm.sign τ) with h | h <;> simp [h]
  -- every τ contributes the same determinant
  have hτ : ∀ τ : Equiv.Perm (Fin N),
      ∑ x : Fin N → n, ∑ σ : Equiv.Perm (Fin N),
          ((Equiv.Perm.sign τ : ℤ) : ℂ) * (((Equiv.Perm.sign σ : ℤ) : ℂ)
            * ((∏ i, star (a (σ i) (x i))) * ∏ i, b (τ i) (x i)))
        = (overlap a b).det := by
    intro τ
    rw [Finset.sum_comm]
    simp only [← Finset.mul_sum, hprod]
    rw [hcol, ← mul_assoc, hsign, one_mul]
  have key : ∑ x : Fin N → n, star (slater a x) * slater b x
      = (N.factorial : ℂ) * (overlap a b).det := by
    simp only [hx]
    rw [Finset.sum_comm]
    simp only [hτ, Finset.sum_const, Finset.card_univ, Fintype.card_perm, Fintype.card_fin,
      nsmul_eq_mul]
  have hN : (N.factorial : ℂ) ≠ 0 := Nat.cast_ne_zero.mpr N.factorial_ne_zero
  rw [key]
  field_simp

end

end SlaterOverlap
```

```lean
#print axioms SlaterOverlap.gram_det_eq_zero_iff
#print axioms SlaterOverlap.loop_gauge_invariant
#print axioms SlaterOverlap.slater_two
#print axioms SlaterOverlap.slater_overlap
```

```
'SlaterOverlap.gram_det_eq_zero_iff' depends on axioms: [propext, Classical.choice, Quot.sound]
'SlaterOverlap.loop_gauge_invariant' depends on axioms: [propext, Classical.choice, Quot.sound]
'SlaterOverlap.slater_two' depends on axioms: [propext, Classical.choice, Quot.sound]
'SlaterOverlap.slater_overlap' depends on axioms: [propext, Classical.choice, Quot.sound]
```
